import Mathlib

/-!
# Dopant partition and loss through a cap: closed forms of series sums in terms of the partition parameter

A dopant sheet starts at the interface between semi-infinite silicon and a cap of thickness H with an absorbing outer face. Diffusion is one-dimensional and Fickian, with constant diffusivities D_Si and D_cap. The interface stores no dopant and keeps a constant concentration ratio m (silicon over cap).

In the theorems, bb is the partition parameter b = m√(D_Si/D_cap) > 0, and rb is the ratio r = (b−1)/(b+1).

With τ = H²/D_cap and sums over n ≥ 1, the fraction of the dose in the silicon at time t is

f = [b/(1+b)]·[1 − Σ (1−r)rⁿ⁻¹ erfc(n√(τ/t))].

The early-time bound on f uses the summed magnitudes of the weights (1−r)rⁿ⁻¹, namely (1−r)/(1−|r|). The late-time expansion uses Σ n rⁿ⁻¹ and Σ n³rⁿ⁻¹. The theorems take the closed forms of these sums as given and rewrite them algebraically in terms of b.
-/

open Real

namespace DopantPartitionAndLossThroughA

/-- For b > 0 and r = (b−1)/(b+1) with 1+r ≠ 0, the quotient (1−r)/(1+r) equals 1/b. This quotient is the closed form of the summed weight magnitudes when b < 1. -/
theorem one_sub_ratio_div_one_add_ratio_eq_inverse_partition (bb rb : ℝ) (hbb : 0 < bb) (hne : 1 + rb ≠ 0) (erb : rb = (bb - 1) / (bb + 1)) :
    (1 - rb) / (1 + rb) = 1 / bb := by
  subst erb
  grind

/-- For b > 0 and r = (b−1)/(b+1) with r ≠ 1, the expression 1/(1−r)², the closed form of Σ n rⁿ⁻¹, equals (1+b)²/4. -/
theorem late_time_linear_sum_closed_form_in_partition_parameter (bb rb : ℝ) (hbb : 0 < bb) (hne : (1 - rb) ^ 2 ≠ 0) (erb : rb = (bb - 1) / (bb + 1)) :
    1 / (1 - rb) ^ 2 = (1 + bb) ^ 2 / 4 := by
  subst erb
  field_simp
  ring

/-- For b > 0 and r = (b−1)/(b+1) with r ≠ 1, the expression (1+4r+r²)/(1−r)⁴, the closed form of Σ n³rⁿ⁻¹, equals (1+b)²(3b²−1)/8. -/
theorem late_time_cubic_sum_closed_form_in_partition_parameter (bb rb : ℝ) (hbb : 0 < bb) (hne : (1 - rb) ^ 4 ≠ 0) (erb : rb = (bb - 1) / (bb + 1)) :
    (1 + 4 * rb + rb ^ 2) / (1 - rb) ^ 4 = (1 + bb) ^ 2 * (3 * bb ^ 2 - 1) / 8 := by
  subst erb
  field_simp
  ring

end DopantPartitionAndLossThroughA
